import Mathlib

/-!
# CCSD(2)-F12 geminal correction in a three-state model of the beryllium valence shell

Two electrons outside a frozen 1s² core are described by three states: the 2s² reference |0⟩, the 2p² double excitation |D⟩, and a geminal |G⟩ orthogonal to both. ts is the doubles amplitude in |0⟩ + ts|D⟩, Zs = 1/(1 + ts²) is the reference weight, and w = ⟨G|H|D⟩. In the sum of squares, v is the bare coupling ⟨G|H|0⟩; in the fixed-amplitude energy, v is the dressed coupling ⟨G|H|0⟩ + ts·w. With H̄ the similarity-transformed Hamiltonian and ⟨0|(1 + Λ) the left CCSD state, Ls = ⟨0|(1 + Λ)H̄|G⟩ and Rs = ⟨G|H̄|0⟩. The denominator is bs = ⟨G|F₁ + F₂ − 2ε|G⟩, with Fock operator F and 2s orbital energy ε. The second-order functional of left and right geminal amplitudes c̄ and c is c̄·Rs + Ls·c + c̄·bs·c. The fixed-amplitude energy sets both amplitudes to cs and both couplings to the dressed coupling.
-/

open Real

namespace CcsdFGeminalCorrectionInA

/-- For positive Ls, Rs and bs, the functional c̄·Rs + Ls·c + c̄·bs·c evaluated at c̄ = −Ls/bs and c = −Rs/bs equals the second-order correction −Ls·Rs/bs. -/
theorem geminal_functional_value_eq_second_order_correction (bs Ls Rs : ℝ) (hbs : 0 < bs) (hLs : 0 < Ls) (hRs : 0 < Rs) :
    (-Ls) / bs * Rs + Ls * ((-Rs) / bs) + (-Ls) / bs * bs * ((-Rs) / bs) = (-Ls) * Rs / bs := by
  field_simp
  ring

/-- For positive dressed coupling v, amplitude cs and denominator bs, the fixed-amplitude energy 2·cs·v + cs²·bs equals the ladder correction −v²/bs plus bs times the squared deviation of cs from −v/bs. -/
theorem fixed_amplitude_energy_eq_ladder_energy_add_square (v cs bs : ℝ) (hv : 0 < v) (hcs : 0 < cs) (hbs : 0 < bs) :
    2 * cs * v + cs ^ 2 * bs = (-v ^ 2) / bs + bs * (cs + v / bs) ^ 2 := by
  field_simp
  ring

/-- For positive amplitude ts and positive bare couplings v and w, the squares of the dressed geminal couplings v + w·ts and w − ts·v, summed and multiplied by the reference weight Zs, equal v² + w². -/
theorem weighted_dressed_couplings_sum_sq_eq_bare_sum_sq (ts v w Zs : ℝ) (hts : 0 < ts) (hv : 0 < v) (hw : 0 < w) (eZs : Zs = 1 / (1 + ts ^ 2)) :
    Zs * ((v + w * ts) ^ 2 + (w - ts * v) ^ 2) = v ^ 2 + w ^ 2 := by
  subst eZs
  field_simp
  ring

end CcsdFGeminalCorrectionInA
